import Mathlib

/-!
# Activity coefficients and consistency checks for flux ratios over a Cu–Sn melt

A liquid Cu–Sn alloy contains na moles of Cu and nb moles of Sn, and u = (na − nb)/(na + nb) is the mole fraction of Cu minus that of Sn. The total excess Gibbs energy divided by RT is modelled as na·nb/(na + nb)·(la + lb·u), where la and lb are dimensionless interaction parameters. Its derivatives with respect to na and nb are ln γ_Cu and ln γ_Sn, the logarithms of the activity coefficients.

With ideal vapour and equal evaporation coefficients, the ratio of the fluxes evaporating into vacuum gives the reading y = ln(p_Cu/p_Sn) + ln(γ_Cu/γ_Sn), where p_Cu and p_Sn are the vapour pressures of the pure liquids. In this model y is quadratic in u. The theorems on five readings write it as y = la + lb·u + lc·u², where la, lb and lc are now general coefficients, and take u = −2d, −d, 0, d, 2d with spacing d.
-/

open Real

namespace ActivityCoefficientsAndConsistencyChecksFor

/-- The derivative of the total excess Gibbs energy over RT with respect to the amount of Cu, minus that with respect to the amount of Sn, equals −la·u − lb·(3u² − 1)/2. In the model this difference is ln(γ_Cu/γ_Sn). -/
theorem log_activity_coefficient_ratio_from_excess_gibbs_energy (na nb la lb : ℝ) (hna : 0 < na) (hnb : 0 < nb) :
    deriv (fun na ↦ na * nb / (na + nb) * (la + lb * (na - nb) / (na + nb))) na - deriv (fun nb ↦ na * nb / (na + nb) * (la + lb * (na - nb) / (na + nb))) nb = (-la) * (na - nb) / (na + nb) - lb * (3 * ((na - nb) / (na + nb)) ^ 2 - 1) / 2 := by
  have hder1 : HasDerivAt (fun na ↦ na * nb / (na + nb) * (la + lb * (na - nb) / (na + nb))) _ na :=
    (((hasDerivAt_id' _).mul_const nb).fun_div ((hasDerivAt_id' _).add_const nb) (by positivity)).fun_mul (((((hasDerivAt_id' _).sub_const nb).const_mul lb).fun_div ((hasDerivAt_id' _).add_const nb) (by positivity)).const_add la)
  have hder2 : HasDerivAt (fun nb ↦ na * nb / (na + nb) * (la + lb * (na - nb) / (na + nb))) _ nb :=
    (((hasDerivAt_id' _).const_mul na).fun_div ((hasDerivAt_id' _).const_add na) (by positivity)).fun_mul (((((hasDerivAt_id' _).const_sub na).const_mul lb).fun_div ((hasDerivAt_id' _).const_add na) (by positivity)).const_add la)
  rw [hder1.deriv, hder2.deriv]
  field_simp
  ring

/-- For readings y₁ to y₅ that follow a quadratic function of u at the five equally spaced compositions, the combination y₅ − 2y₄ + 2y₂ − y₁ is zero. -/
theorem antisymmetric_combination_of_five_quadratic_readings_eq_zero (d la lb lc : ℝ) (hd : 0 < d) :
    la + 2 * lb * d + 4 * lc * d ^ 2 - 2 * (la + lb * d + lc * d ^ 2) + 2 * (la - lb * d + lc * d ^ 2) - (la - 2 * lb * d + 4 * lc * d ^ 2) = 0 := by
  ring

/-- For readings y₁ to y₅ that follow a quadratic function of u at the five equally spaced compositions, the combination y₁ − 4y₂ + 6y₃ − 4y₄ + y₅ is zero. -/
theorem symmetric_combination_of_five_quadratic_readings_eq_zero (d la lb lc : ℝ) (hd : 0 < d) :
    la - 2 * lb * d + 4 * lc * d ^ 2 - 4 * (la - lb * d + lc * d ^ 2) + 6 * la - 4 * (la + lb * d + lc * d ^ 2) + (la + 2 * lb * d + 4 * lc * d ^ 2) = 0 := by
  ring

end ActivityCoefficientsAndConsistencyChecksFor
